import Mathlib

/-!
# Interlayer displacement in a ferroelectric gate stack

A ferroelectric layer and a dielectric interlayer lie in series between a gate and a semiconductor, with a voltage V across the two layers. The fields are uniform, and the ferroelectric polarization P > 0, pointing towards the semiconductor, is held fixed. Negative charge of magnitude Q per interlayer area sits between the layers. With C_F and C_I the capacitances per area of the ferroelectric (background permittivity only) and the interlayer, the symbols are r, the ferroelectric area divided by the interlayer area; u = C_F·V/P; q = Q/P; and s = C_F/C_I. The electric displacement in the interlayer divided by P is f = (r(1 + u) − q)/(1 + rs), which follows from Gauss's law and the sum of the voltages and is taken here as the starting point.
-/

open Real

namespace InterlayerDisplacementInAFerroelectricGate

/-- The derivative of the scaled interlayer displacement with respect to the area ratio r, at constant u, q and s, is (1 + u + qs)/(1 + rs)². -/
theorem deriv_interlayer_displacement_wrt_area_ratio (r u q s : ℝ) (hr : 0 < r) (hu : 0 < u) (hq : 0 < q) (hs : 0 < s) :
    deriv (fun r ↦ (r * (1 + u) - q) / (1 + r * s)) r = (1 + u + q * s) / (1 + r * s) ^ 2 := by
  have hder : HasDerivAt (fun r ↦ (r * (1 + u) - q) / (1 + r * s)) _ r :=
    (((hasDerivAt_id' _).mul_const (1 + u)).sub_const q).fun_div (((hasDerivAt_id' _).mul_const s).const_add 1) (by positivity)
  rw [hder.deriv]
  ring

/-- The scaled interlayer displacement equals its voltage term ru/(1 + rs) times the factor 1 + (r − q)/(ru). -/
theorem interlayer_displacement_eq_voltage_term_mul_factor (r u q s f : ℝ) (hr : 0 < r) (hu : 0 < u) (hq : 0 < q) (hs : 0 < s)
    (ef : f = (r * (1 + u) - q) / (1 + r * s)) :
    f = r * u / (1 + r * s) * (1 + (r - q) / (r * u)) := by
  subst ef
  field_simp
  ring

/-- The scaled interlayer displacement equals the term of the negative charge, −q/(1 + rs), times the factor 1 − r(1 + u)/q. -/
theorem interlayer_displacement_eq_charge_term_mul_factor (r u q s f : ℝ) (hr : 0 < r) (hu : 0 < u) (hq : 0 < q) (hs : 0 < s)
    (ef : f = (r * (1 + u) - q) / (1 + r * s)) :
    f = (-q) / (1 + r * s) * (1 - r * (1 + u) / q) := by
  subst ef
  field_simp
  ring

end InterlayerDisplacementInAFerroelectricGate
